import Mathlib

/-!
# Nucleation barriers for electrodeposited metal caps and discs

Metal is deposited from ions on an electrode at fixed temperature and overpotential. A nucleus is either a spherical cap with fixed contact angle th, measured through the metal, or a disc one atomic layer high on a crystal face of the same metal. Interfacial and edge energies are constant.

Dm is the work gained per atom entering bulk metal. It equals q·h, with q the charge of one ion and h the magnitude of the overpotential. k is the thermal energy k_B·T.

For the cap, gs is the metal–electrolyte interfacial energy per area, vs the volume per atom, Phi = (2 + cos th)(1 − cos th)²/4 the shape factor, rcap = 2·gs·vs/Dm the critical radius of curvature and Bcap = 16π·gs³·vs²·Phi/(3·Dm²) the barrier.

For the disc, sa is the area per atom, we the edge energy per length and rdisc = sa·we/Dm the critical radius.
-/

open Real

namespace NucleationBarriersForElectrodepositedMetalCaps

/-- The work of forming a spherical cap, surface cost minus the gain from its atoms, equals Bcap when the radius of curvature is rcap. -/
theorem cap_work_at_critical_radius_eq_barrier (gs vs Dm th Phi Bcap rcap : ℝ) (hgs : 0 < gs) (hvs : 0 < vs) (hDm : 0 < Dm)
    (hth : 0 < th) (ePhi : Phi = (2 + cos th) * (1 - cos th) ^ 2 / 4)
    (eBcap : Bcap = 16 * π * gs ^ 3 * vs ^ 2 * Phi / (3 * Dm ^ 2))
    (ercap : rcap = 2 * gs * vs / Dm) :
    (2 + cos th) * (1 - cos th) ^ 2 / 4 * (4 * π * rcap ^ 2 * gs - 4 * π * rcap ^ 3 * Dm / (3 * vs)) = Bcap := by
  subst ercap eBcap ePhi
  field_simp
  ring

/-- The number of atoms in a cap with radius of curvature rcap is twice the barrier divided by the work gained per atom. -/
theorem cap_critical_atom_count_eq_twice_barrier_div_driving_work (gs vs Dm th Phi Bcap rcap : ℝ) (hgs : 0 < gs) (hvs : 0 < vs) (hDm : 0 < Dm)
    (hth : 0 < th) (ePhi : Phi = (2 + cos th) * (1 - cos th) ^ 2 / 4)
    (eBcap : Bcap = 16 * π * gs ^ 3 * vs ^ 2 * Phi / (3 * Dm ^ 2))
    (ercap : rcap = 2 * gs * vs / Dm) :
    4 * π * rcap ^ 3 * Phi / (3 * vs) = 2 * Bcap / Dm := by
  subst ercap eBcap ePhi
  field_simp
  ring

/-- The derivative of the disc's work of formation with respect to its radius is zero at rdisc. -/
theorem disc_work_stationary_at_critical_radius (Dm sa we rdisc : ℝ) (hDm : 0 < Dm) (hsa : 0 < sa) (hwe : 0 < we)
    (erdisc : rdisc = sa * we / Dm) :
    deriv (fun r ↦ 2 * π * r * we - π * r ^ 2 * Dm / sa) rdisc = 0 := by
  subst erdisc
  have hder : HasDerivAt (fun r ↦ 2 * π * r * we - π * r ^ 2 * Dm / sa) _ (sa * we / Dm) :=
    (((hasDerivAt_id' _).const_mul (2 * π)).mul_const we).fun_sub (((((hasDerivAt_id' _).fun_pow 2).const_mul π).mul_const Dm).div_const sa)
  rw [hder.deriv]
  grind

/-- At the radius rdisc, the work of forming the disc is π times the area per atom times the square of the edge energy per length, divided by the work gained per atom. -/
theorem disc_work_at_critical_radius (Dm sa we rdisc : ℝ) (hDm : 0 < Dm) (hsa : 0 < sa) (hwe : 0 < we)
    (erdisc : rdisc = sa * we / Dm) :
    2 * π * rdisc * we - π * rdisc ^ 2 * Dm / sa = π * sa * we ^ 2 / Dm := by
  subst erdisc
  field_simp
  ring

/-- The number of atoms in a disc of radius rdisc is the disc barrier π·sa·we²/Dm divided by the work gained per atom. -/
theorem disc_critical_atom_count_eq_barrier_div_driving_work (Dm sa we rdisc : ℝ) (hDm : 0 < Dm) (hsa : 0 < sa) (hwe : 0 < we)
    (erdisc : rdisc = sa * we / Dm) :
    π * rdisc ^ 2 / sa = π * sa * we ^ 2 / Dm / Dm := by
  subst erdisc
  field_simp

/-- For the cap, the derivative of minus the barrier over k_B·T with respect to the overpotential magnitude equals the ion charge times the number of atoms in the critical nucleus, divided by k_B·T. -/
theorem cap_barrier_exponent_slope_eq_charge_mul_atom_count (gs vs h q k th Phi : ℝ) (hgs : 0 < gs) (hvs : 0 < vs) (hh : 0 < h) (hq : 0 < q)
    (hk : 0 < k) (hth : 0 < th) (ePhi : Phi = (2 + cos th) * (1 - cos th) ^ 2 / 4) :
    deriv (fun h ↦ (-16) * π * gs ^ 3 * vs ^ 2 * ((2 + cos th) * (1 - cos th) ^ 2 / 4) / (3 * (q * h) ^ 2 * k)) h = q * (32 * π * gs ^ 3 * vs ^ 2 * Phi / (3 * (q * h) ^ 3)) / k := by
  subst ePhi
  have hder : HasDerivAt (fun h ↦ (-16) * π * gs ^ 3 * vs ^ 2 * ((2 + cos th) * (1 - cos th) ^ 2 / 4) / (3 * (q * h) ^ 2 * k)) _ h :=
    (hasDerivAt_const _ ((-16) * π * gs ^ 3 * vs ^ 2 * ((2 + cos th) * (1 - cos th) ^ 2 / 4))).fun_div (((((hasDerivAt_id' _).const_mul q).fun_pow 2).const_mul 3).mul_const k) (by positivity)
  rw [hder.deriv]
  field_simp
  ring

/-- For the disc, the derivative of minus the barrier over k_B·T with respect to the overpotential magnitude equals the ion charge times the number of atoms in the critical disc, divided by k_B·T. -/
theorem disc_barrier_exponent_slope_eq_charge_mul_atom_count (sa we h q k : ℝ) (hsa : 0 < sa) (hwe : 0 < we) (hh : 0 < h) (hq : 0 < q) (hk : 0 < k) :
    deriv (fun h ↦ (-π) * sa * we ^ 2 / (q * h * k)) h = q * (π * sa * we ^ 2 / (q * h) ^ 2) / k := by
  have hder : HasDerivAt (fun h ↦ (-π) * sa * we ^ 2 / (q * h * k)) _ h :=
    (hasDerivAt_const _ ((-π) * sa * we ^ 2)).fun_div (((hasDerivAt_id' _).const_mul q).mul_const k) (by positivity)
  rw [hder.deriv]
  field_simp
  ring

end NucleationBarriersForElectrodepositedMetalCaps
